import Mathlib

/-!
# Conductivity of carbonated water

Water is in equilibrium with CO₂ gas at partial pressure p. The solution is ideally dilute and electrically neutral, its only ions are H⁺, OH⁻ and HCO₃⁻, and they migrate independently. K_w = [H⁺][OH⁻] is the ion product of water, K_H = [CO₂]/p the Henry constant and K₁ = [H⁺][HCO₃⁻]/[CO₂] the first acid constant, where [CO₂] counts all uncharged dissolved CO₂.

In the first theorem, a is K_w, x is K₁K_H p, √(a + x) is [H⁺], and l1, l2, l3 are the molar conductivities of H⁺, OH⁻ and HCO₃⁻.

In the other theorems, x is the ratio K₁K_H p/K_w and a is the ratio (l1 + l2)/(l1 + l3). The scaled conductivity (a + x)/√(1 + x) is the conductivity divided by (l1 + l3)√K_w.
-/

open Real

namespace ConductivityOfCarbonatedWater

/-- The contributions of H⁺, OH⁻ and HCO₃⁻ to the conductivity add up to ((l1 + l2) a + (l1 + l3) x) / √(a + x). -/
theorem sum_of_ion_conductivities_eq (x a l1 l2 l3 : ℝ) (hx : 0 < x) (ha : 0 < a) (hl1 : 0 < l1) (hl2 : 0 < l2) (hl3 : 0 < l3) :
    l1 * √(a + x) + l2 * a / √(a + x) + l3 * x / √(a + x) = ((l1 + l2) * a + (l1 + l3) * x) / √(a + x) := by
  field_simp
  rw [Real.sq_sqrt (by positivity)]
  ring

/-- The derivative of the scaled conductivity (a + x)/√(1 + x) with respect to x is (2 - a + x) / (2 (1 + x)^(3/2)). -/
theorem deriv_scaled_conductivity (x a : ℝ) (hx : 0 < x) (ha : 0 < a) :
    deriv (fun x ↦ (a + x) / √(1 + x)) x = (2 - a + x) / (2 * (√(1 + x)) ^ 3) := by
  have hder : HasDerivAt (fun x ↦ (a + x) / √(1 + x)) _ x :=
    ((hasDerivAt_id' _).const_add a).fun_div (((hasDerivAt_id' _).const_add 1).sqrt (by positivity)) (by positivity)
  rw [hder.deriv]
  field_simp
  rw [Real.sq_sqrt (by positivity)]
  ring

/-- Four times the squared scaled conductivity at x, minus the squared scaled conductivity at 4x, gives 3a² + 15a²x + (24a - 12)x² when multiplied by (1 + x)(1 + 4x). The identity is stated with the denominators already cleared. -/
theorem four_mul_sq_scaled_conductivity_sub_sq_at_fourfold_pressure (x a : ℝ) (hx : 0 < x) (ha : 0 < a) :
    4 * (a + x) ^ 2 * (1 + 4 * x) - (a + 4 * x) ^ 2 * (1 + x) = 3 * a ^ 2 + 15 * a ^ 2 * x + (24 * a - 12) * x ^ 2 := by
  ring

end ConductivityOfCarbonatedWater
